import Mathlib

/-!
# The g values of octahedral Co²⁺ and Fe²⁺

Co²⁺ (spin S=3/2) or Fe²⁺ (S=2) occupies a rigid octahedral site with crystal-field splitting 10Dq. In the orbital ground triplet, L acts as −a times a fictitious angular momentum l=1; for Fe²⁺, a=1. With orbital reduction factor k, the Zeeman term is μ_B B·(2S−ak l). To first order in spin–orbit coupling, the lowest level of J=l+S has J=S−1; there the Zeeman term is written gμ_B B·J. In Co²⁺, the crystal field mixes the F term with the P term, which lies E_P higher.

In the g-factor theorems, q is the product ak and s is S. In the theorem on cobalt mixing, q is Dq and w is E_P. The coordinates x, y, z run along the ligand axes, and the e orbitals are u=(2z²−x²−y²)/(2√3) and v=(x²−y²)/2.
-/

open Real

namespace TheGValuesOfOctahedralCo

/-- For J = S − 1 with S > 0 and S ≠ 1, twice the projection coefficient of the spin minus ak times that of l simplifies to g = [2(S+1) + ak]/S. -/
theorem g_factor_from_projection_coefficients (q s : ℝ) (hq : 0 < q) (hs : 0 < s) (hne : 2 * (s - 1) * s ≠ 0) :
    2 * ((s - 1) * s + s * (s + 1) - 2) / (2 * (s - 1) * s) - q * ((s - 1) * s + 2 - s * (s + 1)) / (2 * (s - 1) * s) = (2 * (s + 1) + q) / s := by
  grind

/-- The orbital u_x, obtained from u by the permutation x → y → z → x, equals −u/2 + (√3/2)v. -/
theorem u_orbital_under_cyclic_permutation (x y z : ℝ) :
    (2 * x ^ 2 - y ^ 2 - z ^ 2) / (2 * √3) = (-(2 * z ^ 2 - x ^ 2 - y ^ 2)) / (4 * √3) + √3 * (x ^ 2 - y ^ 2) / 4 := by
  field_simp
  rw [Real.sq_sqrt (by positivity)]
  ring

/-- The orbital v_x, obtained from v by the permutation x → y → z → x, equals −v/2 − (√3/2)u. -/
theorem v_orbital_under_cyclic_permutation (x y z : ℝ) :
    (y ^ 2 - z ^ 2) / 2 = (-(x ^ 2 - y ^ 2)) / 4 - (2 * z ^ 2 - x ^ 2 - y ^ 2) / 4 := by
  ring

/-- The Co²⁺ factor a = 1/4 + (3/4)cos 2φ + sin 2φ from mixing the cubic configurations, where (cos 2φ, sin 2φ) is the unit vector along (10Dq + 3E_P/5, 4E_P/5), equals the F–P mixing expression 1/4 + (5/4)(E_P + 6Dq)/√((E_P + 6Dq)² + 64(Dq)²). -/
theorem cobalt_mixing_expressions_for_orbital_factor_agree (q w : ℝ) (hq : 0 < q) (hw : 0 < w) :
    1 / 4 + (3 / 4 * (10 * q + 3 * w / 5) + 4 * w / 5) / √((10 * q + 3 * w / 5) ^ 2 + (4 * w / 5) ^ 2) = 1 / 4 + 5 / 4 * (w + 6 * q) / √((w + 6 * q) ^ 2 + 64 * q ^ 2) := by
  ring

/-- With the values ⟨S_z⟩ = 5/6 and ⟨l_z⟩ = −1/3 of the M_J = 1/2 state of the Co²⁺ ground doublet, g = 2(2⟨S_z⟩ − ak⟨l_z⟩) equals 10/3 + 2ak/3. -/
theorem cobalt_g_factor_from_expectation_values (q : ℝ) (hq : 0 < q) :
    2 * (2 * (5 / 6) - q * ((-1) / 3)) = 10 / 3 + 2 * q / 3 := by
  ring

/-- With the values ⟨S_z⟩ = 3/2 and ⟨l_z⟩ = −1/2 of the M_J = 1 state of the lowest Fe²⁺ level, g = 2⟨S_z⟩ − k⟨l_z⟩ equals 3 + k/2. Here q = k, since a = 1. -/
theorem iron_g_factor_from_expectation_values (q : ℝ) (hq : 0 < q) :
    2 * (3 / 2) - q * ((-1) / 2) = 3 + q / 2 := by
  ring

end TheGValuesOfOctahedralCo
